import Mathlib

/-!
# Offset correction of a sheet-resistance soft sensor from qualification wafers

A soft sensor predicts the sheet resistance of implanted wafers. Replacing the ion source shifts its offset by an unknown d, normal with mean 0 and variance T². The residual of a wafer, its measured value minus the value predicted with the old offset, is d plus a wafer error. The wafer errors are normal with mean 0 and variance s², independent of one another and of d. T and s are known.

x1, x2 and x3 are the residuals of three wafers; given these, d has mean m3 and variance V3. For n wafers, the correction is w times the mean residual, wn is the weight n·T²/(s² + n·T²), and Vn is the variance of d given the n residuals. V and x each denote the variance of d before one further wafer is measured.
-/

open Real

namespace OffsetCorrectionOfASheetResistance

/-- For three wafers, d²/T² plus the sum of the squared wafer errors divided by s² equals (d − m3)²/V3 plus terms that do not contain d. -/
theorem complete_square_in_offset_shift_three_wafers (T s d x1 x2 x3 V3 m3 : ℝ) (hT : 0 < T) (hs : 0 < s)
    (eV3 : V3 = T ^ 2 * s ^ 2 / (s ^ 2 + 3 * T ^ 2)) (em3 : m3 = V3 * (x1 + x2 + x3) / s ^ 2) :
    d ^ 2 / T ^ 2 + ((x1 - d) ^ 2 + (x2 - d) ^ 2 + (x3 - d) ^ 2) / s ^ 2 = (d - m3) ^ 2 / V3 + (x1 ^ 2 + x2 ^ 2 + x3 ^ 2) / s ^ 2 - m3 ^ 2 / V3 := by
  subst em3 eV3
  field_simp
  ring

/-- For an offset shift whose square is 2T² + s²/n, the correction with weight wn has the same mean squared error as the plain mean residual, namely s²/n. -/
theorem weighted_and_plain_mean_equal_error_at_boundary_shift (T s n wn : ℝ) (hT : 0 < T) (hs : 0 < s) (hn : 0 < n)
    (ewn : wn = n * T ^ 2 / (s ^ 2 + n * T ^ 2)) :
    (1 - wn) ^ 2 * (2 * T ^ 2 + s ^ 2 / n) + wn ^ 2 * s ^ 2 / n = s ^ 2 / n := by
  subst ewn
  field_simp
  ring

/-- One more wafer lowers the variance of the offset shift from V by V²/(V + s²). -/
theorem variance_reduction_by_one_more_wafer (s V : ℝ) (hs : 0 < s) (hV : 0 < V) :
    V - 1 / (1 / V + 1 / s ^ 2) = V ^ 2 / (V + s ^ 2) := by
  field_simp
  ring

/-- The variance reduction x²/(x + s²) due to one wafer has the derivative x(x + 2s²)/(x + s²)² with respect to x, the variance before that wafer. -/
theorem deriv_variance_reduction_wrt_prior_variance (s x : ℝ) (hs : 0 < s) (hx : 0 < x) :
    deriv (fun x ↦ x ^ 2 / (x + s ^ 2)) x = x * (x + 2 * s ^ 2) / (x + s ^ 2) ^ 2 := by
  have hder : HasDerivAt (fun x ↦ x ^ 2 / (x + s ^ 2)) _ x :=
    ((hasDerivAt_id' _).fun_pow 2).fun_div ((hasDerivAt_id' _).add_const (s ^ 2)) (by positivity)
  rw [hder.deriv]
  ring

end OffsetCorrectionOfASheetResistance
